import Mathlib

/-!
# Channel cracking in a stretched film: critical thickness and dislocation kernel

A film of thickness h on a half-space carries an equibiaxial mismatch strain es. Both are isotropic and linear elastic, with the same Young's modulus Es and Poisson's ratio ns. The film stress is σ = Es·es/(1 − ns). A long channel crack through the film has the steady-state energy release rate G = (π·ks²/2)·σ²·h·(1 − ns²)/Es, where ks is the factor in the stress intensity K = ks·σ·√(πa) of an edge crack of depth a. The channel advances when G reaches the film toughness Gs.

The crack opening can be represented by edge dislocations. One at depth v·h, with Burgers vector b parallel to the surface, produces at depth u·h on the crack plane the normal stress Ē·b/(4πh) times the kernel 8uv²/((u − v)(u + v)³), where Ē = Es/(1 − ns²). The formulas for G and this stress are taken as given.
-/

open Real

namespace ChannelCrackingInAStretchedFilm

/-- At the critical thickness h = Gs·(1 − ns)/((π·ks²/2)·Es·(1 + ns)·es²), the expression for the channel's steady-state energy release rate equals the film toughness Gs, for positive parameters and ns ≠ 1. -/
theorem release_rate_at_critical_thickness_eq_toughness (Es es Gs ks ns : ℝ) (hEs : 0 < Es) (hes : 0 < es) (hGs : 0 < Gs) (hks : 0 < ks)
    (hns : 0 < ns) (hne : 1 - ns ≠ 0) :
    π * ks ^ 2 / 2 * (Es * es / (1 - ns)) ^ 2 * (Gs * (1 - ns) / (π * ks ^ 2 / 2 * Es * (1 + ns) * es ^ 2)) * (1 - ns ^ 2) / Es = Gs := by
  field_simp
  ring

/-- For distinct positive scaled depths u and v, the stress kernel 8uv²/((u − v)(u + v)³) of an edge dislocation below a free surface equals 1/(u − v) − 1/(u + v) − 2v/(u + v)² + 4v²/(u + v)³. -/
theorem edge_dislocation_kernel_partial_fractions (u v : ℝ) (hu : 0 < u) (hv : 0 < v) (hne : u - v ≠ 0) (hne1 : (u - v) * (u + v) ^ 3 ≠ 0) :
    1 / (u - v) - 1 / (u + v) - 2 * v / (u + v) ^ 2 + 4 * v ^ 2 / (u + v) ^ 3 = 8 * u * v ^ 2 / ((u - v) * (u + v) ^ 3) := by
  field_simp
  ring

end ChannelCrackingInAStretchedFilm
